import Mathlib

/-!
# Calibrating the spread of a finite committee of interatomic models

A committee of m interatomic models predicts one quantity. In each case the predictions are independent Gaussians with mean μ and variance σ²; the reference value is an independent Gaussian with mean μ and variance aσ². The variance scale factor a > 0 is common to all cases, which are independent.

For known μ and σ, q is the mean of (reference − μ)²/σ² over validation cases, and the log-likelihood per case is −(ln a)/2 − q/(2a), up to terms without a. Replacing μ and σ² by the committee mean and sample variance turns each term into z² and q into Q. For m > 3, Q has expectation (m − 1)/(m − 3)·κ, where κ = a + 1/m. For m > 5, w = z²(m − 3)/(m − 1) has mean κ and second moment 3κ²(m − 3)/(m − 5). The theorems treat m as real.
-/

open Real

namespace CalibratingTheSpreadOfAFinite

/-- For a > 0 and q > 0, the derivative with respect to a of the log-likelihood per case, −(ln a)/2 − q/(2a), is (q − a)/(2a²). -/
theorem log_likelihood_deriv_wrt_variance_scale (a q : ℝ) (ha : 0 < a) (hq : 0 < q) :
    deriv (fun a ↦ (-log a) / 2 - q / (2 * a)) a = (q - a) / (2 * a ^ 2) := by
  have hder : HasDerivAt (fun a ↦ (-log a) / 2 - q / (2 * a)) _ a :=
    (((hasDerivAt_id' _).log (by positivity)).fun_neg.div_const 2).fun_sub ((hasDerivAt_const _ q).fun_div ((hasDerivAt_id' _).const_mul 2) (by positivity))
  rw [hder.deriv]
  field_simp
  ring

/-- For a > 0, m > 0 and m ≠ 3, the expression (m − 1)/(m − 3)·(a + 1/m) exceeds a by 2(a + 1/m)/(m − 3) + 1/m. For m > 3 this difference is the bias of Q as an estimate of a. -/
theorem uncorrected_estimate_bias_identity (a m : ℝ) (ha : 0 < a) (hm : 0 < m) (hne : m - 3 ≠ 0) :
    (m - 1) / (m - 3) * (a + 1 / m) - a = 2 * (a + 1 / m) / (m - 3) + 1 / m := by
  field_simp
  ring

/-- For m > 0 and m ≠ 5, 3(m − 3)/(m − 5) − 1 equals 2(m − 2)/(m − 5). For m > 5 this expression is the variance of w divided by κ². -/
theorem corrected_term_relative_variance_identity (m : ℝ) (hm : 0 < m) (hne : m - 5 ≠ 0) :
    3 * (m - 3) / (m - 5) - 1 = 2 * (m - 2) / (m - 5) := by
  field_simp
  ring

end CalibratingTheSpreadOfAFinite
